import Mathlib

/-!
# Decomposition temperature of a nitride under nitrogen

A nitride decomposes, MN(s) → M(l) + ½N₂(g), at fixed N₂ fugacity fs (standard value f0s). Hs and Ss are the standard reaction enthalpy and entropy, Rs the gas constant. For constant Hs and Ss and pure, bulk, pressure-independent condensed phases, the reaction Gibbs energy vanishes at the threshold temperature T_d = Hs/(Ss − (Rs/2)·ln(fs/f0s)).

With T₀ = Hs/Ss, ss = Ss/Rs and x = ln(fs/f0s)/(2·ss), the reduced threshold th = T_d/T₀ equals 1/(1−x). The variable xs is x, except in the low-fugacity theorem, where it is −x.

A constant reaction heat capacity cs·Ss, with Hs and Ss taken at T₀, changes the threshold condition to (1−x)·th = 1 − cs·ψ, where ψ = th·ln(th) − th + 1. Alternatively, a metal activity 1−ys at fs = f0s gives th = 1/(1 − ln(1−ys)/ss).
-/

open Real

namespace DecompositionTemperatureOfANitrideUnder

/-- The fugacity times the derivative of T_d with respect to fugacity, that is, the slope of T_d against ln fs, equals Rs·T_d²/(2·Hs) wherever the denominator of T_d is nonzero. -/
theorem threshold_slope_in_log_fugacity (Hs Ss Rs fs f0s : ℝ) (hHs : 0 < Hs) (hSs : 0 < Ss) (hRs : 0 < Rs) (hfs : 0 < fs)
    (hf0s : 0 < f0s) (hne : Ss - Rs / 2 * log (fs / f0s) ≠ 0) :
    fs * deriv (fun fs ↦ Hs / (Ss - Rs / 2 * log (fs / f0s))) fs = Rs * (Hs / (Ss - Rs / 2 * log (fs / f0s))) ^ 2 / (2 * Hs) := by
  have hder : HasDerivAt (fun fs ↦ Hs / (Ss - Rs / 2 * log (fs / f0s))) _ fs :=
    (hasDerivAt_const _ Hs).fun_div (((((hasDerivAt_id' _).div_const f0s).log (by positivity)).const_mul (Rs / 2)).const_sub Ss) hne
  rw [hder.deriv]
  field_simp
  ring

/-- For xs > 0 and xs ≠ 1, the expression 1/(1−xs) for the reduced threshold equals the linear form 1 + xs plus the remainder xs²/(1−xs). -/
theorem reduced_threshold_eq_linear_form_add_remainder (xs : ℝ) (hxs : 0 < xs) (hne : 1 - xs ≠ 0) :
    1 / (1 - xs) = 1 + xs + xs ^ 2 / (1 - xs) := by
  field_simp
  ring

/-- For xs > 0 and xs ≠ 1, the linear form 1 + xs equals (1−xs²) times the expression 1/(1−xs) for the reduced threshold. -/
theorem linear_form_eq_one_sub_sq_mul_reduced_threshold (xs : ℝ) (hxs : 0 < xs) (hne : 1 - xs ≠ 0) :
    (1 - xs ^ 2) / (1 - xs) = 1 + xs := by
  field_simp
  ring

/-- Below the standard fugacity, with xs = −x > 0, the leading low-fugacity term 1/xs exceeds the reduced threshold 1/(1+xs) by the fraction 1/xs of that threshold. -/
theorem low_fugacity_leading_term_relative_excess (xs : ℝ) (hxs : 0 < xs) :
    (1 / xs - 1 / (1 + xs)) * (1 + xs) = 1 / xs := by
  field_simp
  ring

/-- For th > 0, the function ψ in the heat-capacity correction has the derivative ln(th) with respect to th. -/
theorem deriv_heat_capacity_function_eq_log (th : ℝ) (hth : 0 < th) :
    deriv (fun th ↦ th * log th - th + 1) th = log th := by
  have hder : HasDerivAt (fun th ↦ th * log th - th + 1) _ th :=
    (((hasDerivAt_id' _).fun_mul ((hasDerivAt_id' _).log (by positivity))).fun_sub (hasDerivAt_id' _)).add_const 1
  rw [hder.deriv]
  field_simp
  ring

/-- For cs > 0 and th > 0, the threshold condition solved for the reduced logarithmic fugacity, x = 1 − (1 − cs·ψ)/th, has the derivative (1 + cs·(th−1))/th² with respect to th. -/
theorem deriv_reduced_log_fugacity_with_heat_capacity (th cs : ℝ) (hth : 0 < th) (hcs : 0 < cs) :
    deriv (fun th ↦ 1 - (1 - cs * (th * log th - th + 1)) / th) th = (1 + cs * (th - 1)) / th ^ 2 := by
  have hder : HasDerivAt (fun th ↦ 1 - (1 - cs * (th * log th - th + 1)) / th) _ th :=
    (((((((hasDerivAt_id' _).fun_mul ((hasDerivAt_id' _).log (by positivity))).fun_sub (hasDerivAt_id' _)).add_const 1).const_mul cs).const_sub 1).fun_div (hasDerivAt_id' _) (by positivity)).const_sub 1
  rw [hder.deriv]
  field_simp
  ring

/-- At the standard fugacity, the derivative of the reduced threshold with respect to ys, one minus the metal activity, is −1/ss at the pure metal, ys = 0. -/
theorem threshold_slope_in_activity_deficit_at_pure_metal (ss : ℝ) (hss : 0 < ss) (hne : 1 - log (1 - 0) / ss ≠ 0) :
    deriv (fun ys ↦ 1 / (1 - log (1 - ys) / ss)) 0 = (-1) / ss := by
  have hder : HasDerivAt (fun ys ↦ 1 / (1 - log (1 - ys) / ss)) _ 0 :=
    (hasDerivAt_const _ 1).fun_div (((((hasDerivAt_id' _).const_sub 1).log (by positivity)).div_const ss).const_sub 1) (by positivity)
  rw [hder.deriv]
  norm_num

end DecompositionTemperatureOfANitrideUnder
